import Mathlib

/-!
# Photon-transfer gain with capacitively coupled pixels: identities for the nearest-neighbour kernel

The pixels of a square detector array collect independent Poisson counts under uniform illumination. Capacitive coupling is modelled by a kernel h with weight 1 − 4x on the pixel itself and x on each of its four nearest neighbours, where x is the coupling fraction.

The shot-noise covariance at lag d is proportional to the kernel's autocorrelation A(d) = Σₘ h(m)h(m+d). At zero lag, A = (1 − 4x)² + 4x². For the lag types (1,0), (1,1) and (2,0), with four lags each, A is 2x(1 − 4x), 2x² and x², respectively. It vanishes elsewhere. The slope of variance against mean signal is the true gain times A(0,0).

The symbol r stands for the nearest-neighbour correlation coefficient of the shot noise, which in this model is A(1,0)/A(0,0). The theorems are algebraic identities for these expressions, stated for positive x and r.
-/

open Real

namespace PhotonTransferGainWithCapacitivelyCoupled

/-- The sum of the squared kernel weights, (1 − 4x)² + 4x², which is the ratio of the variance slope to the true gain, equals 1 − 8x + 20x². -/
theorem zero_lag_autocorrelation_expanded (x : ℝ) (hx : 0 < x) :
    (1 - 4 * x) ^ 2 + 4 * x ^ 2 = 1 - 8 * x + 20 * x ^ 2 := by
  ring

/-- The kernel's autocorrelation values at zero lag and at the four lags of each of the types (1,0), (1,1) and (2,0) add up to one. -/
theorem autocorrelation_sum_over_thirteen_lags_eq_one (x : ℝ) (hx : 0 < x) :
    (1 - 4 * x) ^ 2 + 4 * x ^ 2 + 4 * 2 * x * (1 - 4 * x) + 4 * 2 * x ^ 2 + 4 * x ^ 2 = 1 := by
  ring

/-- The expression r·A(0,0) − A(1,0), obtained by clearing the denominator in the relation for the neighbour correlation, equals (20r + 8)x² − (8r + 2)x + r, a quadratic in the coupling fraction x. -/
theorem cleared_correlation_relation_as_quadratic_in_coupling (x r : ℝ) (hx : 0 < x) (hr : 0 < r) :
    r * (1 - 8 * x + 20 * x ^ 2) - 2 * x * (1 - 4 * x) = (20 * r + 8) * x ^ 2 - (8 * r + 2) * x + r := by
  ring

/-- The discriminant of the quadratic (20r + 8)x² − (8r + 2)x + r in the coupling fraction x equals 4 − 16r². -/
theorem discriminant_of_coupling_quadratic (r : ℝ) (hr : 0 < r) :
    (8 * r + 2) ^ 2 - 4 * r * (20 * r + 8) = 4 - 16 * r ^ 2 := by
  ring

end PhotonTransferGainWithCapacitivelyCoupled
